import Mathlib

/-!
# Cyclic sum of conduction-band offsets among three materials

Three materials 1, 2, 3 (for example GaAs, Al₂O₃, HfO₂) form three independent junctions, 1–2, 2–3 and 3–1, each between thick, field-free layers and without fixed charge. The depths of their charge neutrality levels below the vacuum level are f1, f2, f3, and their electron affinities are x1, x2, x3. Thus fi − xi is the height of the conduction-band edge above the neutrality level in material i.

Charge transfer, linear in the remaining mismatch of the neutrality levels, creates a dipole step that reduces the initial mismatch by a positive screening factor: s1 for junction 1–2, s2 for 2–3, s3 for 3–1. The premise is that the conduction-band offset from i to j (edge of j minus edge of i) is (fj − xj) − (fi − xi) + s·(fi − fj), with s that junction's factor. The symbol ring denotes the sum of the offsets around 1 → 2 → 3 → 1.
-/

open Real

namespace CyclicSumOfConductionBandOffsets

/-- The sum of the three conduction-band offsets around the cycle equals the sum of the initial neutrality-level mismatches, each multiplied by its junction's screening factor. The electron affinities cancel. -/
theorem cyclic_offset_sum_eq_sum_of_screened_mismatches (f1 f2 f3 x1 x2 x3 s1 s2 s3 ring : ℝ) (hs1 : 0 < s1) (hs2 : 0 < s2) (hs3 : 0 < s3)
    (ering : ring = f2 - x2 - (f1 - x1) + s1 * (f1 - f2) + (f3 - x3) - (f2 - x2) + s2 * (f2 - f3) + (f1 - x1) - (f3 - x3) + s3 * (f3 - f1)) :
    ring = s1 * (f1 - f2) + s2 * (f2 - f3) + s3 * (f3 - f1) := by
  subst ering
  ring

/-- The cyclic sum of the conduction-band offsets equals the initial mismatch of junction 1–2 times s1 − s3, plus the initial mismatch of junction 2–3 times s2 − s3. -/
theorem cyclic_offset_sum_via_screening_factor_differences (f1 f2 f3 x1 x2 x3 s1 s2 s3 ring : ℝ) (hs1 : 0 < s1) (hs2 : 0 < s2) (hs3 : 0 < s3)
    (ering : ring = f2 - x2 - (f1 - x1) + s1 * (f1 - f2) + (f3 - x3) - (f2 - x2) + s2 * (f2 - f3) + (f1 - x1) - (f3 - x3) + s3 * (f3 - f1)) :
    ring = (s1 - s3) * (f1 - f2) + (s2 - s3) * (f2 - f3) := by
  subst ering
  ring

/-- If all three junctions have the same screening factor s1, the conduction-band offsets around the cycle add to zero for any neutrality levels and electron affinities. -/
theorem cyclic_offset_sum_vanishes_for_common_screening_factor (f1 f2 f3 x1 x2 x3 s1 : ℝ) (hs1 : 0 < s1) :
    f2 - x2 - (f1 - x1) + s1 * (f1 - f2) + (f3 - x3) - (f2 - x2) + s1 * (f2 - f3) + (f1 - x1) - (f3 - x3) + s1 * (f3 - f1) = 0 := by
  ring

end CyclicSumOfConductionBandOffsets
